import Mathlib

/-!
# Carbon doping of a III–V layer by a halomethane that also etches

A III–V compound grows with the group V element in excess, while a halomethane delivers carbon to group V sites and removes group III atoms. The flux ratio f is the number of halomethane molecules supplied per supplied group III atom. Each supplied molecule removes z group III atoms on average and leaves a carbon atoms in the solid on average, counted after etching; z and a do not depend on f. The atom balances give the growth rate relative to that without halomethane, r = 1 − z·f, and the carbon content, a·f/(1 − z·f) carbon atoms per group III atom in the solid.

If carbon is also etched away, sg is the constant probability that a supplied molecule first places its carbon atom in the solid, and k is the carbon content of the removed material divided by that of the solid. The carbon content is then sg·f/(1 − (1 − k)·z·f).
-/

open Real

namespace CarbonDopingOfAIiiV

/-- The local exponent of the carbon content a·f/(1 − z·f), which is f times the derivative of its logarithm with respect to f, equals 1/(1 − z·f). -/
theorem local_exponent_of_carbon_content_in_flux_ratio (f z a : ℝ) (hf : 0 < f) (hz : 0 < z) (ha : 0 < a) (hne : 1 - z * f ≠ 0) :
    f * deriv (fun f ↦ log (a * f / (1 - z * f))) f = 1 / (1 - z * f) := by
  have hder : HasDerivAt (fun f ↦ log (a * f / (1 - z * f))) _ f :=
    (((hasDerivAt_id' _).const_mul a).fun_div (((hasDerivAt_id' _).const_mul z).const_sub 1) hne).log (by positivity)
  rw [hder.deriv]
  field_simp
  ring

/-- At the flux ratio f = (1 − r)/z, which belongs to the relative growth rate r, the carbon content a·f/(1 − z·f) equals (a/z)·(1/r − 1). -/
theorem carbon_content_in_terms_of_relative_growth_rate (z a r : ℝ) (hz : 0 < z) (ha : 0 < a) (hr : 0 < r) (hne : 1 - z * ((1 - r) / z) ≠ 0) :
    a * ((1 - r) / z) / (1 - z * ((1 - r) / z)) = a / z * (1 / r - 1) := by
  grind

/-- When the removed material also contains carbon (k > 0), the carbon content at the relative growth rate r is (sg/z)·(1 − r)/(k + (1 − k)·r). -/
theorem carbon_content_with_carbon_removal_in_terms_of_relative_growth_rate (z sg k r : ℝ) (hz : 0 < z) (hsg : 0 < sg) (hk : 0 < k) (hr : 0 < r)
    (hne : 1 - (1 - k) * z * ((1 - r) / z) ≠ 0) (hne1 : k + (1 - k) * r ≠ 0) :
    sg * ((1 - r) / z) / (1 - (1 - k) * z * ((1 - r) / z)) = sg / z * (1 - r) / (k + (1 - k) * r) := by
  field_simp
  ring

end CarbonDopingOfAIiiV
